import Mathlib

/-!
# Surface-plasmon dispersion and the centroid of the induced charge

A surface plasmon runs along the flat, neutral surface of a metal whose positive background is rigid and uniform. Fields are electrostatic, electrons deep in the metal accelerate freely, and the induced charge lies in a layer thin compared with 1/q. Here q is the wave number along the surface, and d is the centroid of the induced charge, measured from the background edge, positive toward the vacuum and held constant. L is the distance from that edge to either face of the layer, and ws is the plasma frequency divided by √2, the surface-plasmon frequency at q → 0.

The last theorem concerns a hydrodynamic model with a hard wall at the edge and uniform electron density up to it. There the induced charge falls off into the metal as exp(kz), with z ≤ 0 inside, and b² is the coefficient of the charge-density gradient in the pressure term.
-/

open Real

namespace SurfacePlasmonDispersionAndTheCentroid

/-- The charge balance gives ((1 − qd)·exp(−qL) + qL)/2 for the squared frequency divided by the squared plasma frequency. The derivative of this expression with respect to q at q = 0 is −d/2, whatever the value of L. -/
theorem charge_balance_slope_independent_of_layer_size (d L : ℝ) (hd : 0 < d) (hL : 0 < L) :
    deriv (fun q ↦ ((1 - q * d) * exp ((-q) * L) + q * L) / 2) 0 = (-d) / 2 := by
  have hder : HasDerivAt (fun q ↦ ((1 - q * d) * exp ((-q) * L) + q * L) / 2) _ 0 :=
    (((((hasDerivAt_id' _).mul_const d).const_sub 1).fun_mul ((hasDerivAt_id' _).fun_neg.mul_const L).exp).fun_add ((hasDerivAt_id' _).mul_const L)).div_const 2
  rw [hder.deriv]
  norm_num

/-- A metal permittivity ε = 1 − 2/(1 − qd) satisfies the surface-plasmon pole condition ε + 1 = (ε − 1)qd. -/
theorem permittivity_satisfies_pole_condition (q d : ℝ) (hq : 0 < q) (hd : 0 < d) (hne : 1 - q * d ≠ 0) :
    1 - 2 / (1 - q * d) + 1 = (1 - 2 / (1 - q * d) - 1) * q * d := by
  field_simp
  ring

/-- The surface-plasmon frequency in the form ws/√(1 + qd) has the derivative −ws·d/2 with respect to q at q = 0. -/
theorem surface_plasmon_frequency_slope_at_zero_wave_number (d ws : ℝ) (hd : 0 < d) (hws : 0 < ws) (hne : √(1 + 0 * d) ≠ 0) :
    deriv (fun q ↦ ws / √(1 + q * d)) 0 = (-ws) * d / 2 := by
  have hder : HasDerivAt (fun q ↦ ws / √(1 + q * d)) _ 0 :=
    (hasDerivAt_const _ ws).fun_div ((((hasDerivAt_id' _).mul_const d).const_add 1).sqrt (by positivity)) (by positivity)
  rw [hder.deriv]
  simp
  ring

/-- In the hard-wall model, the squared plasma frequency is 2b²k(k + q), and subtracting b²(k² − q²) from it gives the squared mode frequency. The difference equals b²(k + q)². -/
theorem hard_wall_squared_frequency_is_perfect_square (q k b : ℝ) (hq : 0 < q) (hk : 0 < k) (hb : 0 < b) :
    2 * b ^ 2 * k * (k + q) - b ^ 2 * (k ^ 2 - q ^ 2) = b ^ 2 * (k + q) ^ 2 := by
  ring

end SurfacePlasmonDispersionAndTheCentroid
